import Mathlib

/-!
# Petzval curvature and astigmatism of refracting surfaces and thin lenses

Paraxial rays obey Snell's law at a spherical surface of curvature cs between indices Na and Nb. The chief ray has height yb, slopes ub, ub1 and angles to the normal ib, ib1 before and after refraction; l0 is the object distance, v1 the reciprocal image distance. Q0 = Na(cs−1/l0); K0 = Na·(object height)/l0. G0, G1 are twice the second-order chief-ray term in the sagittal Coddington equation, before and after refraction.

A thin element of index ns≠1, surrounded by index 1, has power pe and front and back curvatures cf, cb. Vs, Ws are reciprocal distances to the incident marginal and chief rays' axial crossings; inside, Vi replaces Vs, and ubi is the chief ray's slope divided by its height. gs = ns·pe/(ns−1); brace is the element's astigmatism divided by −2pe/(Vs−Ws)². ds is the gap between two thin groups. Independent variables are assumed positive.
-/

open Real

namespace PetzvalCurvatureAndAstigmatismOfRefracting

/-- The field quantity K0 equals the Snell invariant Na·ib minus the chief-ray height times the Abbe invariant Q0. -/
theorem field_quantity_in_terms_of_snell_and_abbe_invariants (yb ub l0 cs Na K0 Q0 ib : ℝ) (hyb : 0 < yb) (hub : 0 < ub) (hl0 : 0 < l0) (hcs : 0 < cs)
    (hNa : 0 < Na) (eK0 : K0 = Na * (yb + l0 * ub) / l0) (eQ0 : Q0 = Na * (cs - 1 / l0))
    (eib : ib = ub + cs * yb) :
    K0 = Na * ib - yb * Q0 := by
  subst eib eQ0 eK0
  field_simp
  ring

/-- The field quantity formed after paraxial refraction, Nb(yb·v1 + ub1), equals its value K0 before refraction. -/
theorem field_quantity_invariant_under_refraction (yb ub l0 cs Na Nb K0 ub1 v1 : ℝ) (hyb : 0 < yb) (hub : 0 < ub) (hl0 : 0 < l0)
    (hcs : 0 < cs) (hNa : 0 < Na) (hNb : 0 < Nb) (eK0 : K0 = Na * (yb + l0 * ub) / l0)
    (eub1 : ub1 = (Na * ub - (Nb - Na) * cs * yb) / Nb)
    (ev1 : v1 = (Na / l0 + (Nb - Na) * cs) / Nb) :
    Nb * (yb * v1 + ub1) = K0 := by
  subst ev1 eub1 eK0
  field_simp
  ring

/-- The second-order combination G0 + ib²/l0 equals the surface curvature times (ib + yb/l0)² − cs·yb²/l0. -/
theorem petzval_term_completed_square (yb ub l0 cs ib G0 : ℝ) (hyb : 0 < yb) (hub : 0 < ub) (hl0 : 0 < l0) (hcs : 0 < cs)
    (eib : ib = ub + cs * yb) (eG0 : G0 = cs * yb ^ 2 / l0 ^ 2 - ub ^ 2 / l0 + cs * ib ^ 2) :
    G0 + ib ^ 2 / l0 = cs * ((ib + yb / l0) ^ 2 - cs * yb ^ 2 / l0) := by
  subst eG0 eib
  ring

/-- The combination Na(G0 + ib²/l0) equals cs·K0²/Na plus two terms that contain only the curvature, the chief-ray height and the invariants K0 and Q0. -/
theorem petzval_term_in_terms_of_invariants (yb ub l0 cs Na ib G0 K0 Q0 : ℝ) (hyb : 0 < yb) (hub : 0 < ub) (hl0 : 0 < l0)
    (hcs : 0 < cs) (hNa : 0 < Na) (eib : ib = ub + cs * yb)
    (eG0 : G0 = cs * yb ^ 2 / l0 ^ 2 - ub ^ 2 / l0 + cs * ib ^ 2)
    (eK0 : K0 = Na * (yb + l0 * ub) / l0) (eQ0 : Q0 = Na * (cs - 1 / l0)) :
    Na * (G0 + ib ^ 2 / l0) = cs * K0 ^ 2 / Na + 2 * cs ^ 2 * yb * K0 + cs ^ 2 * yb ^ 2 * Q0 := by
  subst eQ0 eK0 eG0 eib
  field_simp
  ring

/-- The change from Na(G0 + ib²/l0) to Nb(G1 + ib1²·v1) across the surface, divided by K0², equals minus the surface power (Nb − Na)·cs divided by Na·Nb. This value contains neither the object distance nor the chief ray. -/
theorem surface_petzval_increment_independent_of_object_and_chief_ray (yb ub l0 cs Na Nb ib G0 ub1 ib1 v1 G1 K0 : ℝ) (hyb : 0 < yb) (hub : 0 < ub)
    (hl0 : 0 < l0) (hcs : 0 < cs) (hNa : 0 < Na) (hNb : 0 < Nb) (eib : ib = ub + cs * yb)
    (eG0 : G0 = cs * yb ^ 2 / l0 ^ 2 - ub ^ 2 / l0 + cs * ib ^ 2)
    (eub1 : ub1 = (Na * ub - (Nb - Na) * cs * yb) / Nb) (eib1 : ib1 = ub1 + cs * yb)
    (ev1 : v1 = (Na / l0 + (Nb - Na) * cs) / Nb)
    (eG1 : G1 = cs * yb ^ 2 * v1 ^ 2 - ub1 ^ 2 * v1 + cs * ib1 ^ 2)
    (eK0 : K0 = Na * (yb + l0 * ub) / l0) :
    (Nb * (G1 + ib1 ^ 2 * v1) - Na * (G0 + ib ^ 2 / l0)) / K0 ^ 2 = (-(Nb - Na)) * cs / (Na * Nb) := by
  subst eK0 eG1 ev1 eib1 eub1 eG0 eib
  field_simp
  ring

/-- The change from Na·ib²/l0 to Nb·ib1²·v1 across the surface, multiplied by −2/K0², equals −2(Na·ib/K0)² times v1/Nb − 1/(Na·l0). -/
theorem surface_astigmatism_increment_factorizes (yb ub l0 cs Na Nb K0 ib ub1 ib1 v1 : ℝ) (hyb : 0 < yb) (hub : 0 < ub) (hl0 : 0 < l0)
    (hcs : 0 < cs) (hNa : 0 < Na) (hNb : 0 < Nb) (eK0 : K0 = Na * (yb + l0 * ub) / l0)
    (eib : ib = ub + cs * yb) (eub1 : ub1 = (Na * ub - (Nb - Na) * cs * yb) / Nb)
    (eib1 : ib1 = ub1 + cs * yb) (ev1 : v1 = (Na / l0 + (Nb - Na) * cs) / Nb) :
    (-2) * (Nb * ib1 ^ 2 * v1 - Na * ib ^ 2 / l0) / K0 ^ 2 = (-2) * (Na * ib / K0) ^ 2 * (v1 / Nb - 1 / (Na * l0)) := by
  subst ev1 eib1 eub1 eib eK0
  field_simp
  ring

/-- The Petzval contributions of the two surfaces of a thin element, each the surface power divided by ns, add up to pe/ns. -/
theorem thin_element_petzval_contribution_is_power_over_index (ns cf pe cb : ℝ) (hns : 0 < ns) (hcf : 0 < cf) (hpe : 0 < pe) (hne : ns - 1 ≠ 0)
    (ecb : cb = cf - pe / (ns - 1)) :
    (ns - 1) * cf / ns + (1 - ns) * cb / ns = pe / ns := by
  subst ecb
  field_simp
  ring

/-- For two groups of powers ±(ns − 1)·cf, where cf here stands for the fixed difference of front and back curvatures of the positive one, the logarithm of the net power ((ns − 1)·cf)²·ds has derivative 2/(ns − 1) with respect to ns. -/
theorem log_derivative_of_pair_power_with_respect_to_index (ds ns cf : ℝ) (hds : 0 < ds) (hns : 0 < ns) (hcf : 0 < cf) (hne : ns - 1 ≠ 0) :
    deriv (fun ns ↦ log (((ns - 1) * cf) ^ 2 * ds)) ns = 2 / (ns - 1) := by
  have hder : HasDerivAt (fun ns ↦ log (((ns - 1) * cf) ^ 2 * ds)) _ ns :=
    (((((hasDerivAt_id' _).sub_const 1).mul_const cf).fun_pow 2).mul_const ds).log (by positivity)
  rw [hder.deriv]
  field_simp
  ring

/-- The two surface terms in a thin element's astigmatism, each the squared Snell invariant per unit chief-ray height times the change in reciprocal axial distance over index, add up to pe·brace. Here brace = (cf − Ws − gs)² + (2(cf − Ws) − gs)(cf − (ns + 1)Vs)/ns. -/
theorem thin_element_astigmatism_terms_sum_to_power_times_brace (ns cf pe Vs Ws Vi gs brace cb ubi : ℝ) (hns : 0 < ns) (hcf : 0 < cf) (hpe : 0 < pe)
    (hVs : 0 < Vs) (hWs : 0 < Ws) (hne : ns - 1 ≠ 0) (eVi : Vi = (Vs + (ns - 1) * cf) / ns)
    (egs : gs = ns * pe / (ns - 1))
    (ebrace : brace = (cf - Ws - gs) ^ 2 + (2 * (cf - Ws) - gs) * (cf - (ns + 1) * Vs) / ns)
    (ecb : cb = cf - pe / (ns - 1)) (eubi : ubi = ((-Ws) - (ns - 1) * cf) / ns) :
    (cf - Ws) ^ 2 * (Vi / ns - Vs) + (ns * (ubi + cb)) ^ 2 * (Vs + pe - Vi / ns) = pe * brace := by
  subst eubi ecb ebrace egs eVi
  field_simp
  ring

end PetzvalCurvatureAndAstigmatismOfRefracting
